import Mathlib

/-!
# Compound growth with interface resistance and the exhaustion time of a tin layer

Solid tin reacts isothermally with a metal on one or two faces. On each, a flat compound layer grows from zero thickness. Tin diffuses through it and crosses both its interfaces, with flux proportional to each drop in chemical potential. The thickness xSol at time ts then grows at the rate ks/(xSol + ls). Here ks is the parabolic growth constant (xSol² = 2·ks·ts under local equilibrium), and ls is the compound thickness that resists tin transport as much as both interfaces together.

With one reacting face, the tin runs out at compound thickness x₁, and e1 = 2·ls/x₁ is the relative increase of this exhaustion time over its parabolic value. Two faces halve the final thickness, so at equal tin height the ratio of one-face to two-face exhaustion times is 4(1 + e1)/(1 + 2·e1).
-/

open Real

namespace CompoundGrowthWithInterfaceResistanceAnd

/-- For positive ks, ls and ts, the thickness xSol = √(2·ks·ts + ls²) − ls has derivative ks/(xSol + ls) with respect to the time ts. -/
theorem thickness_satisfies_growth_law_with_interface_resistance (ls ks ts xSol : ℝ) (hls : 0 < ls) (hks : 0 < ks) (hts : 0 < ts) (hne : xSol + ls ≠ 0)
    (exSol : xSol = √(2 * ks * ts + ls ^ 2) - ls) :
    deriv (fun ts ↦ √(2 * ks * ts + ls ^ 2) - ls) ts = ks / (xSol + ls) := by
  subst exSol
  have hder : HasDerivAt (fun ts ↦ √(2 * ks * ts + ls ^ 2) - ls) _ ts :=
    ((((hasDerivAt_id' _).const_mul (2 * ks)).add_const (ls ^ 2)).sqrt (by positivity)).sub_const ls
  rw [hder.deriv]
  ring

/-- For e1 > 0, the ratio 4(1 + e1)/(1 + 2·e1) of one-face to two-face exhaustion times equals 4 − 4·e1 plus the remainder 8·e1²/(1 + 2·e1). -/
theorem exhaustion_time_ratio_eq_four_minus_linear_term_plus_remainder (e1 : ℝ) (he1 : 0 < e1) :
    4 * (1 + e1) / (1 + 2 * e1) = 4 - 4 * e1 + 8 * e1 ^ 2 / (1 + 2 * e1) := by
  field_simp
  ring

/-- For e1 > 0, the ratio 4(1 + e1)/(1 + 2·e1) of one-face to two-face exhaustion times equals 2 + 2/(1 + 2·e1). -/
theorem exhaustion_time_ratio_eq_two_plus_excess (e1 : ℝ) (he1 : 0 < e1) :
    4 * (1 + e1) / (1 + 2 * e1) = 2 + 2 / (1 + 2 * e1) := by
  field_simp
  ring

end CompoundGrowthWithInterfaceResistanceAnd
